import Mathlib

/-!
# Screening of a planar coil by a plasma: inverting the transmission factor

A sheet of azimuthal current with radial profile J₁(qr) and angular frequency ω faces a uniform plasma half-space of local conductivity σ. The permeability is μ₀ and displacement current is neglected. In the plasma the field varies with depth z as exp(−κz), where κ² = q²(1 + S), S = iωμ₀σ/q² and Re κ > 0. The transmission factor, the ratio of the surface electric fields with and without plasma, is T = 2q/(q + κ). Electron density and collision frequency are inferred from W = 1/S. To first order, a relative error in T produces a relative error in W that is G times as large.

In the theorems, kk stands for κ/q, so that T = 2/(1 + kk) and S = kk² − 1, and t stands for T. Physically complex, both are taken real here; log x means ln|x|.
-/

open Real

namespace ScreeningOfAPlanarCoilBy

/-- For real positive kk ≠ 1, the transmission factor T = 2/(1 + kk) satisfies T²/[4(1 − T)] = 1/(kk² − 1), which is W = 1/S. -/
theorem inverse_plasma_response_from_transmission (kk : ℝ) (hkk : 0 < kk) (hne : 4 * (1 - 2 / (1 + kk)) ≠ 0) (hne1 : kk ^ 2 - 1 ≠ 0) :
    (2 / (1 + kk)) ^ 2 / (4 * (1 - 2 / (1 + kk))) = 1 / (kk ^ 2 - 1) := by
  grind

/-- For a real positive transmission factor t ≠ 1 and W = t²/[4(1 − t)], the error gain G = t · d(ln|W|)/dt equals (2 − t)/(1 − t). -/
theorem error_gain_as_logarithmic_derivative (t : ℝ) (ht : 0 < t) (hne : 4 * (1 - t) ≠ 0) (hne1 : 1 - t ≠ 0) :
    t * deriv (fun t ↦ log (t ^ 2 / (4 * (1 - t)))) t = (2 - t) / (1 - t) := by
  have hder : HasDerivAt (fun t ↦ log (t ^ 2 / (4 * (1 - t)))) _ t :=
    (((hasDerivAt_id' _).fun_pow 2).fun_div (((hasDerivAt_id' _).const_sub 1).const_mul 4) hne).log (by positivity)
  rw [hder.deriv]
  field_simp
  ring

/-- For real positive kk ≠ 1 and T = 2/(1 + kk), the error gain G = (2 − T)/(1 − T) equals 2kk/(kk − 1), that is, 2κ/(κ − q). -/
theorem error_gain_in_terms_of_decay_constant (kk : ℝ) (hkk : 0 < kk) (hne : 1 - 2 / (1 + kk) ≠ 0) (hne1 : kk - 1 ≠ 0) :
    (2 - 2 / (1 + kk)) / (1 - 2 / (1 + kk)) = 2 * kk / (kk - 1) := by
  grind

end ScreeningOfAPlanarCoilBy
